import Mathlib

/-!
# Equilibrium of an equimolar volatilisation reaction: solid removed, temperature dependence and heat

Excess pure solid M reacts with an ideal gas, M(s) + A(g) → B(g), in a closed vessel with n moles of gas at constant temperature and pressure. With equilibrium constant K, the equilibrium mole fraction of B is K/(1 + K). Starting from pure A, the Gibbs energy changes by ΔG = −nRT ln(1 + K), where R is the gas constant. These results are taken as given.

In the first theorem, Kk is K, xe the equilibrium mole fraction of B, and y its starting mole fraction. In the others, Tt is the temperature T, hh is ΔH°/R, ss is ΔS°/R, and nn is nR. The standard reaction enthalpy ΔH° and entropy ΔS° are assumed positive and independent of temperature. KT = exp(−hh/Tt + ss) is K at that temperature, and xT = KT/(1 + KT) is the equilibrium fraction. Derivatives are with respect to Tt.
-/

open Real

namespace EquilibriumOfAnEquimolarVolatilisationReaction

/-- If the gas starts with a mole fraction y of B, the net amount of solid removed per mole of gas, xe − y, equals (K(1 − y) − y)/(1 + K). -/
theorem solid_removed_per_mole_of_gas (y Kk xe : ℝ) (hy : 0 < y) (hKk : 0 < Kk) (exe : xe = Kk / (1 + Kk)) :
    xe - y = (Kk * (1 - y) - y) / (1 + Kk) := by
  subst exe
  field_simp
  ring

/-- The derivative of the equilibrium fraction xT with respect to temperature is xT(1 − xT)ΔH°/(RT²). -/
theorem temperature_derivative_of_equilibrium_fraction (Tt hh ss KT xT : ℝ) (hTt : 0 < Tt) (hhh : 0 < hh) (hss : 0 < ss)
    (eKT : KT = exp ((-hh) / Tt + ss)) (exT : xT = KT / (1 + KT)) :
    deriv (fun Tt ↦ exp ((-hh) / Tt + ss) / (1 + exp ((-hh) / Tt + ss))) Tt = xT * (1 - xT) * hh / Tt ^ 2 := by
  subst exT eKT
  have hder : HasDerivAt (fun Tt ↦ exp ((-hh) / Tt + ss) / (1 + exp ((-hh) / Tt + ss))) _ Tt :=
    (((hasDerivAt_const _ (-hh)).fun_div (hasDerivAt_id' _) (by positivity)).add_const ss).exp.fun_div ((((hasDerivAt_const _ (-hh)).fun_div (hasDerivAt_id' _) (by positivity)).add_const ss).exp.const_add 1) (by positivity)
  rw [hder.deriv]
  field_simp
  ring

/-- With ΔG/T = −nR ln(1 + K), the Gibbs–Helmholtz expression for the heat absorbed, −T² d(ΔG/T)/dT, equals the amount converted, n·xT, times the standard reaction enthalpy ΔH°. -/
theorem gibbs_helmholtz_heat_eq_amount_converted_times_enthalpy (nn Tt hh ss KT xT : ℝ) (hnn : 0 < nn) (hTt : 0 < Tt) (hhh : 0 < hh) (hss : 0 < ss)
    (eKT : KT = exp ((-hh) / Tt + ss)) (exT : xT = KT / (1 + KT)) :
    (-Tt ^ 2) * deriv (fun Tt ↦ (-nn) * log (1 + exp ((-hh) / Tt + ss))) Tt = nn * xT * hh := by
  subst exT eKT
  have hder : HasDerivAt (fun Tt ↦ (-nn) * log (1 + exp ((-hh) / Tt + ss))) _ Tt :=
    (((((hasDerivAt_const _ (-hh)).fun_div (hasDerivAt_id' _) (by positivity)).add_const ss).exp.const_add 1).log (by positivity)).const_mul (-nn)
  rw [hder.deriv]
  field_simp
  ring

end EquilibriumOfAnEquimolarVolatilisationReaction
